import Mathlib

/-!
# Residual source bounce after two-strobe sensing of memory cells

Memory cells share a source line grounded through a resistance r; their total settled current raises its potential, the bounce. Each cell's current is nonnegative and falls with the bounce by at most g per volt. In a first strobe, at bounce u, cells carrying more than the trip current t are locked out. The m remaining cells are sensed again at unchanged bias. The derivation bounds their second bounce by wb = m·r·(t + g·u)/(1 + m·r·g), and q = m·r·g/(1 + m·r·g) is a weight. For u > (m + 1)·r·t, the bound is reached by m equal cells with current max{0, t + g·(u − v)} at bounce v, together with one further cell of constant current u/r − m·t, which is locked out. The theorems check algebraic steps, with m, r, t, g and u positive reals.
-/

open Real

namespace ResidualSourceBounceAfterTwoStrobe

/-- The bound wb is the weighted mean of the drop m·r·t that m cells at the trip current would cause, with weight 1 − q, and the first bounce u, with weight q. -/
theorem second_bounce_bound_eq_weighted_mean (m r t g u q wb : ℝ) (hm : 0 < m) (hr : 0 < r) (ht : 0 < t) (hg : 0 < g) (hu : 0 < u)
    (eq : q = m * r * g / (1 + m * r * g)) (ewb : wb = m * r * (t + g * u) / (1 + m * r * g)) :
    wb = (1 - q) * m * r * t + q * u := by
  subst ewb eq
  field_simp
  ring

/-- The current of m cells, each carrying the trip current t, and one further cell carrying u/r − m·t produces the drop u across the source resistance r. -/
theorem example_currents_produce_first_bounce (m r t u : ℝ) (hm : 0 < m) (hr : 0 < r) (ht : 0 < t) (hu : 0 < u) :
    r * (m * t + (u / r - m * t)) = u := by
  field_simp
  ring

/-- The value wb satisfies Ohm's law for the source line with m equal cells on the linear branch of their characteristic: if each carries t + g·(u − wb), the drop across r is wb. -/
theorem bound_solves_second_strobe_equation (m r t g u wb : ℝ) (hm : 0 < m) (hr : 0 < r) (ht : 0 < t) (hg : 0 < g) (hu : 0 < u)
    (ewb : wb = m * r * (t + g * u) / (1 + m * r * g)) :
    m * r * (t + g * (u - wb)) = wb := by
  subst ewb
  field_simp
  ring

end ResidualSourceBounceAfterTwoStrobe
